import Mathlib

/-!
# Surface composition of a binary alloy under ion sputtering

Ions sputter a solid made of atoms A and B, with bulk fractions cA and 1 − cA. All removed atoms come from a uniformly mixed surface layer that holds a fixed number Nn of atoms per area. Material of bulk composition replaces what is lost, and no sputtered atoms return. The fluence f is the number of ions that have arrived per area.

The fraction of A in the layer is x in general, x0 at the start, xf at fluence f and xs in the steady state; the rest of the layer is B. The constants YA and YB are the component yields: at layer fraction x, one ion removes on average YA·x atoms of A and YB·(1 − x) atoms of B. The abbreviations are D = cA·YB + (1 − cA)·YA and xs = cA·YB/D.
-/

open Real

namespace SurfaceCompositionOfABinaryAlloy

/-- A layer fraction that relaxes exponentially from x0 towards xs with the fluence constant Nn/D satisfies the balance of A atoms: Nn times its derivative with respect to fluence equals supply minus removal per ion. -/
theorem exponential_relaxation_satisfies_layer_balance (cA x0 YA YB Nn f D xs xf : ℝ) (hcA : 0 < cA) (hx0 : 0 < x0) (hYA : 0 < YA)
    (hYB : 0 < YB) (hNn : 0 < Nn) (hf : 0 < f) (hne : D ≠ 0)
    (hne1 : cA * YB + (1 - cA) * YA ≠ 0) (eD : D = cA * YB + (1 - cA) * YA)
    (exs : xs = cA * YB / D) (exf : xf = xs + (x0 - xs) * exp ((-f) * D / Nn)) :
    Nn * deriv (fun f ↦ cA * YB / (cA * YB + (1 - cA) * YA) + (x0 - cA * YB / (cA * YB + (1 - cA) * YA)) * exp ((-f) * (cA * YB + (1 - cA) * YA) / Nn)) f = cA * (YA * xf + YB * (1 - xf)) - YA * xf := by
  subst exf exs eD
  have hder : HasDerivAt (fun f ↦ cA * YB / (cA * YB + (1 - cA) * YA) + (x0 - cA * YB / (cA * YB + (1 - cA) * YA)) * exp ((-f) * (cA * YB + (1 - cA) * YA) / Nn)) _ f :=
    ((((hasDerivAt_id' _).fun_neg.mul_const (cA * YB + (1 - cA) * YA)).div_const Nn).exp.const_mul (x0 - cA * YB / (cA * YB + (1 - cA) * YA))).const_add (cA * YB / (cA * YB + (1 - cA) * YA))
  rw [hder.deriv]
  field_simp
  ring

/-- At zero fluence, the exponential expression for the layer fraction of A has the value x0. -/
theorem exponential_relaxation_starts_at_initial_fraction (cA x0 YA YB Nn : ℝ) (hcA : 0 < cA) (hx0 : 0 < x0) (hYA : 0 < YA) (hYB : 0 < YB)
    (hNn : 0 < Nn) (hne : cA * YB + (1 - cA) * YA ≠ 0) :
    cA * YB / (cA * YB + (1 - cA) * YA) + (x0 - cA * YB / (cA * YB + (1 - cA) * YA)) * exp ((-0) * (cA * YB + (1 - cA) * YA) / Nn) = x0 := by
  norm_num

/-- At the steady layer composition, one ion removes on average YA·YB/D atoms in total. -/
theorem total_sputter_yield_at_steady_composition (cA YA YB D xs : ℝ) (hcA : 0 < cA) (hYA : 0 < YA) (hYB : 0 < YB) (hne : D ≠ 0)
    (eD : D = cA * YB + (1 - cA) * YA) (exs : xs = cA * YB / D) :
    YA * xs + YB * (1 - xs) = YA * YB / D := by
  subst exs eD
  grind

end SurfaceCompositionOfABinaryAlloy
